import Mathlib

/-!
# Drain current and body charge with parasitic bipolar feedback

In an n-channel silicon-on-insulator transistor, the channel electron current J enters a high-field region at the drain, which multiplies the electron current by the factor Ms. All holes generated there enter the body. The body loses its excess hole charge at the rate charge/tau, with constant tau, and the source injects an electron current b times this removal current, which joins J ahead of the high-field region. The loop gain is gs = b(Ms − 1). Qt is the excess hole charge at time t after a constant voltage is applied to a body without excess charge. Multiplication acts without delay; thermal generation and displacement currents are neglected.

For the steady drain current, the multiplication factor is written as 1/(1 − u). Here u = (V/BV)ⁿ, where V is the voltage across the high-field region, BV the voltage at which the multiplication factor diverges, and n a positive constant.
-/

open Real

namespace DrainCurrentAndBodyChargeWith

/-- For a loop gain other than 1, the exponential expression for the excess hole charge satisfies the charge balance of the body: its time derivative equals the hole current generated by multiplication minus the removal current. -/
theorem body_charge_satisfies_charge_balance (Ms b J t tau gs Qt : ℝ) (hMs : 0 < Ms) (hb : 0 < b) (hJ : 0 < J) (ht : 0 < t)
    (htau : 0 < tau) (hne : 1 - gs ≠ 0) (hne1 : 1 - b * (Ms - 1) ≠ 0)
    (egs : gs = b * (Ms - 1))
    (eQt : Qt = tau * (Ms - 1) * J / (1 - gs) * (1 - exp ((-(1 - gs)) * t / tau))) :
    deriv (fun t ↦ tau * (Ms - 1) * J / (1 - b * (Ms - 1)) * (1 - exp ((-(1 - b * (Ms - 1))) * t / tau))) t = (Ms - 1) * (J + b * Qt / tau) - Qt / tau := by
  subst eQt egs
  have hder : HasDerivAt (fun t ↦ tau * (Ms - 1) * J / (1 - b * (Ms - 1)) * (1 - exp ((-(1 - b * (Ms - 1))) * t / tau))) _ t :=
    ((((hasDerivAt_id' _).const_mul (-(1 - b * (Ms - 1)))).div_const tau).exp.const_sub 1).const_mul (tau * (Ms - 1) * J / (1 - b * (Ms - 1)))
  rw [hder.deriv]
  grind

/-- With the multiplication factor M = 1/(1 − u), the steady-state ratio of drain current to channel current, M/(1 − b(M − 1)), equals 1/(1 − (1 + b)u). -/
theorem steady_drain_current_ratio_eq_inv_one_sub (b u : ℝ) (hb : 0 < b) (hu : 0 < u) (hne : 1 - b * (1 / (1 - u) - 1) ≠ 0)
    (hne1 : 1 - u ≠ 0) (hne2 : 1 - (1 + b) * u ≠ 0) :
    1 / (1 - u) / (1 - b * (1 / (1 - u) - 1)) = 1 / (1 - (1 + b) * u) := by
  field_simp
  ring

end DrainCurrentAndBodyChargeWith
